import Mathlib

/-!
# Trapped gas in a blind hole: meniscus plateau and relaxation rate

Liquid enters a round blind hole of diameter dd and depth HH, trapping gas. The premises are Poiseuille flow with viscosity mm, no inertia or gravity, a fixed amount of isothermal ideal gas, and constant mouth pressure, vapour pressure, surface tension γ and contact angle θ, with cos θ > 0.

The meniscus position x is the liquid volume inside the hole divided by the cross-section; vel is dx/dt. PP is the partial pressure of the non-condensing gas at x = 0. AA is 4γ cos θ, and QQ = AA/dd is the capillary pressure. The pressure balance gives

vel = dd²/(32·mm·x)·(PP + QQ − PP·HH/(HH − x)).

xs is the plateau position, where the meniscus rests. Linearising about it gives the relaxation rate

dd²·(PP + QQ)³/(32·mm·HH²·PP·QQ).

The equation of motion and this rate are taken as given.
-/

open Real

namespace TrappedGasInABlindHole

/-- The meniscus velocity given by the equation of motion is zero at the position xs = HH·QQ/(PP + QQ). -/
theorem meniscus_velocity_vanishes_at_plateau (dd HH mm PP QQ xs : ℝ) (hdd : 0 < dd) (hHH : 0 < HH) (hmm : 0 < mm) (hPP : 0 < PP)
    (hQQ : 0 < QQ) (hne : HH - xs ≠ 0) (exs : xs = HH * QQ / (PP + QQ)) :
    dd ^ 2 / (32 * mm * xs) * (PP + QQ - PP * HH / (HH - xs)) = 0 := by
  subst exs
  grind

/-- For x > 0 and x ≠ HH, the equation of motion can be written as vel = dd²·(PP + QQ)·(xs − x)/(32·mm·x·(HH − x)), where xs = HH·QQ/(PP + QQ) is the plateau position. -/
theorem meniscus_velocity_in_terms_of_distance_to_plateau (dd HH mm PP QQ x vel xs : ℝ) (hdd : 0 < dd) (hHH : 0 < HH) (hmm : 0 < mm) (hPP : 0 < PP)
    (hQQ : 0 < QQ) (hx : 0 < x) (hne : HH - x ≠ 0) (hne1 : 32 * mm * x * (HH - x) ≠ 0)
    (evel : vel = dd ^ 2 / (32 * mm * x) * (PP + QQ - PP * HH / (HH - x)))
    (exs : xs = HH * QQ / (PP + QQ)) :
    vel = dd ^ 2 * (PP + QQ) * (xs - x) / (32 * mm * x * (HH - x)) := by
  subst exs evel
  field_simp
  ring

/-- With the capillary pressure written as AA/dd, the expression for the relaxation rate equals (PP·dd + AA)³/(32·mm·HH²·PP·AA). -/
theorem relaxation_rate_in_terms_of_diameter (dd HH mm PP AA : ℝ) (hdd : 0 < dd) (hHH : 0 < HH) (hmm : 0 < mm) (hPP : 0 < PP)
    (hAA : 0 < AA) :
    dd ^ 2 * (PP + AA / dd) ^ 3 / (32 * mm * HH ^ 2 * PP * (AA / dd)) = (PP * dd + AA) ^ 3 / (32 * mm * HH ^ 2 * PP * AA) := by
  field_simp

end TrappedGasInABlindHole
